# On a ring with nonzero hoppings, unitary spin factors can be rotated away exactly when their ordered product is the identity

Rotating the spin frames site by site clears the spin-orbit factors from every bond of a ring but the last, and discarding that last factor as well can give wrong energy levels. For at least three sites and nonzero hoppings, the file below shows that all the factors can be removed together exactly when their ordered product around the ring is the identity.

In Lean 4 with Mathlib:

```lean
import Mathlib

open Matrix

namespace SpinOrbitRing

noncomputable section

variable {N : ℕ} {s : Type*} [Fintype s] [DecidableEq s]

/-- Ring Hamiltonian in spin blocks: energy `ε i` on site `i`, hopping block `t i • U i` in row `i`,
column `i + 1` (cyclically), and its adjoint in row `i + 1`, column `i`. Terms that fall on the same
entry, as happens for `N = 1` and `N = 2`, are added. -/
def ringHamiltonian (ε t : ZMod N → ℝ) (U : ZMod N → unitaryGroup s ℂ) :
    Matrix (ZMod N) (ZMod N) (Matrix s s ℂ) :=
  Matrix.of fun i j =>
    (if i = j then (ε i : ℂ) • (1 : Matrix s s ℂ) else 0)
    + (if j = i + 1 then (t i : ℂ) • (U i : Matrix s s ℂ) else 0)
    + (if i = j + 1 then (t j : ℂ) • star (U j : Matrix s s ℂ) else 0)

/-- The site-diagonal unitary that rotates the spin frame on site `i` by `g i`. -/
def siteDiagonal (g : ZMod N → unitaryGroup s ℂ) :
    Matrix (ZMod N) (ZMod N) (Matrix s s ℂ) :=
  Matrix.diagonal fun i => (g i : Matrix s s ℂ)

/-- The ordered product `U 0 * U 1 * ... * U (k - 1)` over the first `k` bonds. -/
def transport (U : ZMod N → unitaryGroup s ℂ) : ℕ → unitaryGroup s ℂ
  | 0 => 1
  | k + 1 => transport U k * U (k : ZMod N)

/-- The ordered product of the spin blocks once around the ring. -/
def holonomy (U : ZMod N → unitaryGroup s ℂ) : unitaryGroup s ℂ :=
  transport U N

/-- A site-diagonal unitary keeps the form of the ring Hamiltonian and replaces
each `U i` by `(g i)⁻¹ * U i * g (i + 1)`. -/
theorem gauge_transform [NeZero N] (ε t : ZMod N → ℝ) (U g : ZMod N → unitaryGroup s ℂ) :
    (siteDiagonal g)ᴴ * ringHamiltonian ε t U * siteDiagonal g
      = ringHamiltonian ε t (fun i => (g i)⁻¹ * U i * g (i + 1)) := by
  refine Matrix.ext fun i j => ?_
  rw [siteDiagonal, Matrix.diagonal_conjTranspose, Matrix.mul_diagonal, Matrix.diagonal_mul]
  change star (g i : Matrix s s ℂ) * _ * (g j : Matrix s s ℂ) = _
  simp only [ringHamiltonian, Matrix.of_apply, mul_add, add_mul]
  refine congrArg₂ (· + ·) (congrArg₂ (· + ·) ?_ ?_) ?_
  -- on-site energies are scalar, hence unchanged
  · split_ifs with h
    · rw [h, mul_smul_comm, smul_mul_assoc, mul_one, mem_unitaryGroup_iff'.1 (g j).2]
    · rw [mul_zero, zero_mul]
  -- forward bonds
  · split_ifs with h
    · rw [h, mul_smul_comm, smul_mul_assoc]
      rfl
    · rw [mul_zero, zero_mul]
  -- reversed bonds
  · split_ifs with h
    · change _ = (t j : ℂ) • star (star (g j : Matrix s s ℂ) * (U j : Matrix s s ℂ)
        * (g (j + 1) : Matrix s s ℂ))
      rw [h, mul_smul_comm, smul_mul_assoc, star_mul, star_mul, star_star, mul_assoc]
    · rw [mul_zero, zero_mul]

/-- On a ring of at least three sites the block between sites `i` and `i + 1` is
exactly `t i • U i`. -/
theorem hopping_block (hN : 3 ≤ N) (ε t : ZMod N → ℝ) (U : ZMod N → unitaryGroup s ℂ)
    (i : ZMod N) :
    ringHamiltonian ε t U i (i + 1) = (t i : ℂ) • (U i : Matrix s s ℂ) := by
  have h1 : i ≠ i + 1 := fun h => by
    have h0 : ((1 : ℕ) : ZMod N) = 0 := by
      push_cast
      linear_combination (-1 : ZMod N) * h
    have := Nat.le_of_dvd one_pos ((CharP.cast_eq_zero_iff (ZMod N) N 1).1 h0)
    omega
  have h2 : i ≠ i + 1 + 1 := fun h => by
    have h0 : ((2 : ℕ) : ZMod N) = 0 := by
      push_cast
      linear_combination (-1 : ZMod N) * h
    have := Nat.le_of_dvd two_pos ((CharP.cast_eq_zero_iff (ZMod N) N 2).1 h0)
    omega
  rw [ringHamiltonian, Matrix.of_apply, if_neg h1, if_neg h2, if_pos rfl, zero_add, add_zero]

/-- For at least three sites and nonzero hoppings, a site-diagonal unitary carries the ring
with blocks `U` to the ring with blocks `U'` iff it does so bond by bond. -/
theorem gauge_iff [NeZero N] (hN : 3 ≤ N) (ε : ZMod N → ℝ) {t : ZMod N → ℝ}
    (ht : ∀ i, t i ≠ 0) (U U' g : ZMod N → unitaryGroup s ℂ) :
    (siteDiagonal g)ᴴ * ringHamiltonian ε t U * siteDiagonal g = ringHamiltonian ε t U'
      ↔ ∀ i, (g i)⁻¹ * U i * g (i + 1) = U' i := by
  rw [gauge_transform]
  constructor
  · intro h i
    have e := congrFun (congrFun h i) (i + 1)
    rw [hopping_block hN, hopping_block hN] at e
    exact Subtype.ext (smul_right_injective _ (Complex.ofReal_ne_zero.2 (ht i)) e)
  · intro h
    rw [funext h]

/-- Under a change of spin frames the ordered product along a path changes only by
the frames at its two ends. -/
theorem transport_gauge {U U' g : ZMod N → unitaryGroup s ℂ}
    (h : ∀ i, (g i)⁻¹ * U i * g (i + 1) = U' i) (k : ℕ) :
    transport U' k = (g 0)⁻¹ * transport U k * g (k : ZMod N) := by
  induction k with
  | zero => simp [transport]
  | succ k ih =>
    simp only [transport, ih, ← h, Nat.cast_add, Nat.cast_one]
    group

/-- Two rings of at least three sites with the same energies and the same nonzero hoppings
are related by a site-diagonal unitary iff their ordered products around the ring are
conjugate by a unitary. -/
theorem gauge_equivalent_iff_holonomy_conjugate [NeZero N] (hN : 3 ≤ N) (ε : ZMod N → ℝ)
    {t : ZMod N → ℝ} (ht : ∀ i, t i ≠ 0) (U U' : ZMod N → unitaryGroup s ℂ) :
    (∃ g : ZMod N → unitaryGroup s ℂ,
      (siteDiagonal g)ᴴ * ringHamiltonian ε t U * siteDiagonal g = ringHamiltonian ε t U')
      ↔ ∃ v : unitaryGroup s ℂ, v⁻¹ * holonomy U * v = holonomy U' := by
  constructor
  · rintro ⟨g, hg⟩
    have h := transport_gauge ((gauge_iff hN ε ht U U' g).1 hg) N
    rw [ZMod.natCast_self] at h
    exact ⟨g 0, h.symm⟩
  · rintro ⟨v, hv⟩
    unfold holonomy at hv
    -- carry the frame `v` of site 0 along the ring
    obtain ⟨f, hf⟩ : ∃ f : ℕ → unitaryGroup s ℂ,
        ∀ k, f k = (transport U k)⁻¹ * v * transport U' k := ⟨_, fun _ => rfl⟩
    have hstep : ∀ k : ℕ, (f k)⁻¹ * U (k : ZMod N) * f (k + 1) = U' (k : ZMod N) := by
      intro k
      simp only [hf, transport]
      group
    -- the frame returns to itself after one turn
    have hclose : f N = f 0 := by
      rw [hf, hf, ← hv]
      simp only [transport]
      group
    have hwrap : ∀ i : ZMod N, f (i + 1).val = f (i.val + 1) := by
      intro i
      have hi := ZMod.val_lt i
      have e : i + 1 = ((i.val + 1 : ℕ) : ZMod N) := by
        rw [Nat.cast_add, Nat.cast_one, ZMod.natCast_zmod_val]
      rcases Nat.lt_or_ge (i.val + 1) N with h | h
      · rw [e, ZMod.val_natCast_of_lt h]
      · have h' : i.val + 1 = N := by omega
        rw [e, h', ZMod.natCast_self, ZMod.val_zero, hclose]
    refine ⟨fun i => f i.val, (gauge_iff hN ε ht U U' _).2 fun i => ?_⟩
    have h := hstep i.val
    rw [ZMod.natCast_zmod_val] at h
    change (f i.val)⁻¹ * U i * f (i + 1).val = U' i
    rw [hwrap]
    exact h

/-- If every bond carries the same unitary `u`, the ordered product over `k` bonds is `u ^ k`. -/
theorem transport_uniform (u : unitaryGroup s ℂ) (k : ℕ) :
    transport (fun _ : ZMod N => u) k = u ^ k := by
  induction k with
  | zero => simp [transport]
  | succ k ih => rw [transport, ih, pow_succ]

/-- Ring closure: on a ring of at least three sites with nonzero hoppings, a site-diagonal
unitary turning every hopping block into `t i` times the identity exists iff the ordered
product of the `U i` around the ring is the identity. -/
theorem spin_orbit_removable_iff [NeZero N] (hN : 3 ≤ N) (ε : ZMod N → ℝ)
    {t : ZMod N → ℝ} (ht : ∀ i, t i ≠ 0) (U : ZMod N → unitaryGroup s ℂ) :
    (∃ g : ZMod N → unitaryGroup s ℂ,
      (siteDiagonal g)ᴴ * ringHamiltonian ε t U * siteDiagonal g
        = ringHamiltonian ε t (fun _ => 1)) ↔ holonomy U = 1 := by
  have h1 : holonomy (fun _ : ZMod N => (1 : unitaryGroup s ℂ)) = 1 := by
    rw [holonomy, transport_uniform, one_pow]
  rw [gauge_equivalent_iff_holonomy_conjugate hN ε ht, h1]
  constructor
  · rintro ⟨v, hv⟩
    calc holonomy U = v * (v⁻¹ * holonomy U * v) * v⁻¹ := by group
      _ = 1 := by rw [hv]; group
  · intro h
    exact ⟨1, by rw [h]; group⟩

/-- The spin-one-half block `diag(exp(iθ), exp(-iθ))`. -/
def spinRotation (θ : ℝ) : unitaryGroup (Fin 2) ℂ :=
  ⟨!![Complex.exp (θ * Complex.I), 0; 0, Complex.exp (-(θ * Complex.I))], by
    rw [mem_unitaryGroup_iff, star_eq_conjTranspose]
    ext i j
    fin_cases i <;> fin_cases j <;>
      simp [Matrix.mul_apply, Fin.sum_univ_two, ← Complex.exp_conj, ← Complex.exp_add]⟩

/-- Repeating the spin rotation `k` times multiplies its angle by `k`. -/
theorem spinRotation_pow (θ : ℝ) (k : ℕ) : spinRotation θ ^ k = spinRotation (k * θ) := by
  induction k with
  | zero =>
    apply Subtype.ext
    ext i j
    fin_cases i <;> fin_cases j <;> simp [spinRotation]
  | succ k ih =>
    rw [pow_succ, ih]
    apply Subtype.ext
    ext i j
    fin_cases i <;> fin_cases j <;>
      simp [spinRotation, ← Complex.exp_add] <;> ring_nf

/-- On a ring of `N ≥ 3` sites with nonzero hoppings and the same block `diag(exp(iθ), exp(-iθ))` on
every bond, some site-diagonal unitary turns every hopping block into `t i` times the identity iff
`N θ` is an integer multiple of `2π`. -/
theorem uniform_ring_removable_iff [NeZero N] (hN : 3 ≤ N) (ε : ZMod N → ℝ)
    {t : ZMod N → ℝ} (ht : ∀ i, t i ≠ 0) (θ : ℝ) :
    (∃ g : ZMod N → unitaryGroup (Fin 2) ℂ,
      (siteDiagonal g)ᴴ * ringHamiltonian ε t (fun _ => spinRotation θ) * siteDiagonal g
        = ringHamiltonian ε t (fun _ => 1)) ↔ ∃ m : ℤ, N * θ = m * (2 * Real.pi) := by
  rw [spin_orbit_removable_iff hN ε ht, holonomy, transport_uniform, spinRotation_pow]
  generalize (N : ℝ) * θ = x
  constructor
  · intro h
    -- compare the spin-up phases
    have e : Complex.exp (x * Complex.I) = 1 := by
      have h0 := congrArg
        (fun u : unitaryGroup (Fin 2) ℂ => (u : Matrix (Fin 2) (Fin 2) ℂ) 0 0) h
      simpa [spinRotation] using h0
    obtain ⟨m, hm⟩ := Complex.exp_eq_one_iff.1 e
    refine ⟨m, ?_⟩
    have hx : (x : ℂ) = m * (2 * Real.pi) :=
      mul_right_cancel₀ Complex.I_ne_zero (by rw [hm]; ring)
    exact_mod_cast hx
  · rintro ⟨m, hm⟩
    have e : Complex.exp (x * Complex.I) = 1 :=
      Complex.exp_eq_one_iff.2 ⟨m, by rw [hm]; push_cast; ring⟩
    apply Subtype.ext
    ext i j
    fin_cases i <;> fin_cases j <;> simp [spinRotation, Complex.exp_neg, e]

end

end SpinOrbitRing
```

```lean
#print axioms SpinOrbitRing.spin_orbit_removable_iff
#print axioms SpinOrbitRing.uniform_ring_removable_iff
```

```
'SpinOrbitRing.spin_orbit_removable_iff' depends on axioms: [propext, Classical.choice, Quot.sound]
'SpinOrbitRing.uniform_ring_removable_iff' depends on axioms: [propext, Classical.choice, Quot.sound]
```

## The ring and its spin frames

The sites are $j=0,\dots,N-1$, with site $N$ identified with site $0$; `ZMod N` builds in this identification. Each entry of `ringHamiltonian ε t U` is a spin block. For $N\ge3$ the blocks that can be nonzero are

$$H_{jj}=\varepsilon_j 1,\qquad H_{j,j+1}=t_jU_j,\qquad H_{j+1,j}=t_jU_j^\dagger .$$

Here $\varepsilon_j$ and $t_j$ are real and $U_j$ is unitary. The spin space `s` has any finite dimension, and `Fin 2` is spin one-half. For one Kramers pair per site, time-reversal symmetry gives this form: a scalar site energy, and a real amplitude times a spin rotation on each bond.

`siteDiagonal g` is the block-diagonal matrix $G$ of unitaries $g_j$, one choice of spin frame per site. `holonomy U` is $W=U_0U_1\cdots U_{N-1}$, in that order.

For $N\ge3$ and all $t_j\ne0$, the theorem `spin_orbit_removable_iff` says that some $G$ turns $H$ into the ring with the same $\varepsilon_j$ and $t_j$ and all blocks $U_j=1$ if and only if $W=1$. More generally, under the same hypotheses, `gauge_equivalent_iff_holonomy_conjugate` says that two rings with equal energies and hoppings are related by some $G$ if and only if their products are conjugate by a unitary.

When $W=1$, the levels of this non-interacting, nearest-neighbour model are therefore those of the ring with the same $\varepsilon_j$ and $t_j$ and all $U_j=1$, since $G$ is unitary. That is not the same as switching spin-orbit coupling off: a bond block $a+ib\sigma_z$ with real $a$ and $b$ has $|t_j|=\sqrt{a^2+b^2}$, so the amplitude $t_j$ keeps a contribution from the spin-orbit part $b$. The model has no spin-dependent site terms and no longer-range hopping, and the file does not treat the open chain.

## From one bond to the whole ring

Conjugation acts block by block, $(G^\dagger HG)_{ij}=g_i^\dagger H_{ij}g_j$. Site energies are unchanged, and each bond factor becomes

$$U'_j=g_j^{-1}U_jg_{j+1}.$$

This is `gauge_transform`, which checks the site, forward and reversed terms separately.

For $N\ge3$, site $j+1$ differs from $j$, and $j+2$ differs from $j$, so only one term contributes to $H_{j,j+1}$. `hopping_block` proves this by noting that $N$ divides neither 1 nor 2. Cancelling $t_j\ne0$ then recovers $U_j$ from $H$, so in `gauge_iff` equality of Hamiltonians becomes equality on every bond.

Let $T_0=1$ and $T_{k+1}=T_kU_k$; this is `transport`, and $W=T_N$. Write $T'_k$ and $W'$ for the same products of the $U'_j$. In $T'_k$ the inner frames cancel, which `transport_gauge` proves by induction:

$$T'_k=g_0^{-1}T_kg_k,\qquad\text{hence}\qquad W'=g_0^{-1}Wg_0 .$$

Conversely, suppose $v^{-1}Wv=W'$ and put $g_k=T_k^{-1}vT'_k$. Then

$$g_k^{-1}U_kg_{k+1}=T_k'^{-1}v^{-1}T_kU_k\,U_k^{-1}T_k^{-1}vT'_kU'_k=U'_k,$$

$$g_N=W^{-1}vW'=W^{-1}v\,v^{-1}Wv=v=g_0 .$$

These are `hstep` and `hclose`; `hwrap` handles the index passing from $N-1$ to $0$. If every $U'_j=1$, then $W'=1$, and only the identity is conjugate to the identity. This gives the removal criterion.

## Three sites with equal rotations

Let every bond carry $\mathrm{diag}(e^{i\theta},e^{-i\theta})$. By `transport_uniform` and `spinRotation_pow`, $W=\mathrm{diag}(e^{iN\theta},e^{-iN\theta})$. Comparing the spin-up phase with 1, `uniform_ring_removable_iff` finds that removal is possible exactly when $N\theta=2\pi m$ for an integer $m$.

Take $N=3$, $\varepsilon_j=0$ and $t_j=1$. Each spin has levels $2\cos(2\pi m/3\pm\theta)$, $m=0,1,2$.

- For $\theta=2\pi/3$, $W=1$ and the levels are $2,-1,-1$, the same as for $t_j=1$ and all $U_j=1$.
- For $\theta=\pi/3$, $W=-1$ and the levels are $1,1,-2$. Frames can reduce the three factors to $1,1,-1$, which is spin-independent but reverses the sign of one hopping; no choice turns all three into 1.

## One vanishing hopping

Nonzero hopping on all bonds but one is not enough for the criterion. With spin one-half and $N=3$, take $t_0=t_1=1$, $t_2=0$, $U_0=U_1=1$ and $U_2=-1$. The Hamiltonian is already spin-independent, so $G=1$ works, yet $W=-1$: the product includes a factor that $H$ never sees.
